import Mathlib

/-!
# Overlap of two 1s Slater functions with unequal exponents

Nuclei A and B, a distance R apart, carry the normalised 1s Slater functions √(a³/π)·exp(−a·r_A) and √(b³/π)·exp(−b·r_B), where r_A, r_B are distances from the nuclei and a ≥ b > 0. Define p = (a+b)R/2, q = (a−b)R/2, t = q/p and Dab = a² − b², and, for q > 0, fq = sinh(q)/q and gq = 3(q·cosh q − sinh q)/q³. Sc is the closed form of the overlap integral; Seq is its value for equal exponents.

The following integrals are taken as given. In prolate spheroidal coordinates the overlap is p³(1−t²)^(3/2)/4 times a double integral equal to 4(1+p)·exp(−p)·fq/p³ + 4·exp(−p)·gq/(3p). With z measured from A towards B and a > b, the space integral of exp(−a·r_A + b·z), which determines the overlap's large-R asymptote, is 8πa/Dab²; without the weight exp(b·z) it is 8π/a³. The theorems verify algebraic steps.
-/

open Real

namespace OverlapOfTwoSSlaterFunctions

/-- For positive p, q and t, the prefactor p³(1−t²)^(3/2)/4 times the given value of the spheroidal double integral equals the closed form of the overlap, Sc = (1−t²)^(3/2)·exp(−p)·[(1+p)·fq + p²·gq/3]. -/
theorem prefactor_times_double_integral_eq_closed_form (p q t fq gq Sc : ℝ) (hp : 0 < p) (hq : 0 < q) (ht : 0 < t) (efq : fq = sinh q / q)
    (egq : gq = 3 * (q * cosh q - sinh q) / q ^ 3)
    (eSc : Sc = (√(1 - t ^ 2)) ^ 3 * exp (-p) * ((1 + p) * fq + p ^ 2 * gq / 3)) :
    p ^ 3 * (√(1 - t ^ 2)) ^ 3 / 4 * (4 * (1 + p) * exp (-p) * fq / p ^ 3 + 4 * exp (-p) * gq / (3 * p)) = Sc := by
  subst eSc egq efq
  field_simp

/-- For q > 0, the function gq can be written with exponentials as 3[(q−1)·exp(q) + (q+1)·exp(−q)]/(2q³). -/
theorem gq_in_exponentials (q gq : ℝ) (hq : 0 < q) (egq : gq = 3 * (q * cosh q - sinh q) / q ^ 3) :
    gq = 3 * ((q - 1) * exp q + (q + 1) * exp (-q)) / (2 * q ^ 3) := by
  subst egq
  simp only [Real.sinh_eq, Real.cosh_eq, Real.tanh_eq_sinh_div_cosh]
  field_simp
  ring

/-- For positive p and q, the bracket (1+p)·fq + p²·gq/3 in the closed form of the overlap splits into a term in exp(q) with coefficient (p+q)[pq − (p−q)]/(2q³) and a term in exp(−q) with coefficient (p−q)[pq + (p+q)]/(2q³). -/
theorem overlap_bracket_in_exponentials (p q fq gq : ℝ) (hp : 0 < p) (hq : 0 < q) (efq : fq = sinh q / q)
    (egq : gq = 3 * (q * cosh q - sinh q) / q ^ 3) :
    (1 + p) * fq + p ^ 2 * gq / 3 = ((p + q) * (p * q - (p - q)) * exp q + (p - q) * (p * q + (p + q)) * exp (-q)) / (2 * q ^ 3) := by
  subst egq efq
  simp only [Real.sinh_eq, Real.cosh_eq, Real.tanh_eq_sinh_div_cosh]
  field_simp
  ring

/-- For unequal positive exponents, the ratio of 8πa/Dab² to 8π/a³ is 1/(1 − b²/a²)². For a > b these two quantities are the given integrals of exp(−a·r_A) with and without the weight exp(b·z). -/
theorem ratio_of_weighted_to_unweighted_integral_values (a b Dab : ℝ) (ha : 0 < a) (hb : 0 < b) (hne : Dab ^ 2 ≠ 0)
    (hne1 : (1 - b ^ 2 / a ^ 2) ^ 2 ≠ 0) (eDab : Dab = a ^ 2 - b ^ 2) :
    8 * π * a / Dab ^ 2 / (8 * π / a ^ 3) = 1 / (1 - b ^ 2 / a ^ 2) ^ 2 := by
  subst eDab
  field_simp

/-- For p > 0, the equal-exponent overlap Seq = exp(−p)·(1 + p + p²/3) equals (p²/3)·exp(−p) times the factor 1 + 3/p + 3/p². -/
theorem equal_exponent_overlap_factorisation (p Seq : ℝ) (hp : 0 < p) (eSeq : Seq = exp (-p) * (1 + p + p ^ 2 / 3)) :
    Seq = p ^ 2 / 3 * exp (-p) * (1 + 3 / p + 3 / p ^ 2) := by
  subst eSeq
  field_simp
  ring

end OverlapOfTwoSSlaterFunctions
